import Mathlib

/-!
# Exponents in the singlet–triplet splitting of two distant one-electron atoms

Two atoms with one valence s electron each lie at large separation Rs (atomic units). Their orbital tails are proportional to r^(1/a−1)·exp(−a·r) and r^(1/b−1)·exp(−b·r). The singlet–triplet splitting is a surface integral over configurations where both electrons share the axial coordinate z, measured from the midpoint. With y = 2z/Rs, their axial distances from the first and second core are xa = Rs(1+y)/2 and xb = Rs(1−y)/2.

The integrand contains two tails from each atom and two correlation factors, each taken proportional to (ρ₁₂/Rs)^(1/(a+b)), where ρ₁₂ is the electrons' transverse separation. Transverse distances scale as √Rs, so the volume element scales as Rs³. The power counting assumes |a−b|·Rs ≪ 1. Along one transverse Cartesian axis, p is the mean of the electrons' coordinates and q their difference. All variables are taken positive.
-/

open Real

namespace ExponentsInTheSingletTripletSplitting

/-- Along one transverse axis, the squares of the electron coordinates p + q/2 and p − q/2 sum to 2p² + q²/2, with no cross term between the mean and relative coordinates. -/
theorem transverse_squares_in_mean_and_relative_coordinates (p q : ℝ) (hp : 0 < p) (hq : 0 < q) :
    (p + q / 2) ^ 2 + (p - q / 2) ^ 2 = 2 * p ^ 2 + q ^ 2 / 2 := by
  ring

/-- On the axis between the cores, the total decay exponent 2a·xa + 2b·xb of the four orbital tails equals (a+b)·Rs + (a−b)·Rs·y. -/
theorem tail_decay_exponent_for_unequal_atoms (a b Rs y xa xb : ℝ) (ha : 0 < a) (hb : 0 < b) (hRs : 0 < Rs) (hy : 0 < y)
    (exa : xa = Rs * (1 + y) / 2) (exb : xb = Rs * (1 - y) / 2) :
    2 * a * xa + 2 * b * xb = (a + b) * Rs + (a - b) * Rs * y := by
  subst exb exa
  ring

/-- The powers of Rs from the four tails, the volume element and the two correlation factors add up to 2/a + 2/b − 1/(a+b) − 1. -/
theorem sum_of_separation_powers_for_unequal_atoms (a b : ℝ) (ha : 0 < a) (hb : 0 < b) :
    2 * (1 / a - 1) + 2 * (1 / b - 1) + 3 + (1 / 2 - 1) * 2 / (a + b) = 2 / a + 2 / b - 1 / (a + b) - 1 := by
  ring

/-- For b = a, the power 2/a + 2/b − 1/(a+b) − 1 of the separation reduces to 7/(2a) − 1, the power in the Smirnov–Chibisov formula. -/
theorem separation_power_for_equal_atoms (a : ℝ) (ha : 0 < a) :
    2 / a + 2 / a - 1 / (a + a) - 1 = 7 / (2 * a) - 1 := by
  ring

end ExponentsInTheSingletTripletSplitting
